import Mathlib

/-!
# Composite fermions on a sphere: shells, daughter states and the flux at filling 4/11

Spin-polarised electrons on a sphere occupy the lowest Landau level. For one particle at flux 2·Qs quanta, shell kk has angular momentum Qs + kk and kinetic energy (L²/ħ² − Qs²)/(2·Qs) in cyclotron-energy units. By premise, Np electrons at flux tq become composite fermions at flux 2Q* = tq − 2(Np − 1). These fill their first level; the remaining N₂ = Np − 2Q* − 1 form a "daughter" state in the second, a shell of angular momentum l with 2l = 2Q* + 2. A daughter sequence with filling fa and shift Sb obeys 2l = N₂/fa − Sb. For its particle–hole conjugate, with Nd particles, the 2l + 1 − Nd holes obey this relation instead. Two particles in the shell have spinor coordinates (ua, va) and (ub, vb), here taken real and positive.
-/

open Real

namespace CompositeFermionsOnASphereShells

/-- For positive Qs and kk, the kinetic energy of the shell with angular momentum Qs + kk, in units of the cyclotron energy, equals kk + 1/2 + kk(kk + 1)/(2·Qs). -/
theorem shell_energy_in_cyclotron_units (Qs kk : ℝ) (hQs : 0 < Qs) (hkk : 0 < kk) :
    ((Qs + kk) * (Qs + kk + 1) - Qs ^ 2) / (2 * Qs) = kk + 1 / 2 + kk * (kk + 1) / (2 * Qs) := by
  field_simp
  ring

/-- For the pair function (ua·vb − ub·va)³(ua·ub)³, which has relative angular momentum m = 3 in the shell 2l = 6, the two terms of the raising operator ua·∂/∂va + ub·∂/∂vb cancel at positive real coordinates. -/
theorem raising_operator_annihilates_m3_pair_state (ua ub va vb : ℝ) (hua : 0 < ua) (hub : 0 < ub) (hva : 0 < va) (hvb : 0 < vb) :
    ua * deriv (fun va ↦ (ua * vb - ub * va) ^ 3 * (ua * ub) ^ 3) va = (-ub) * deriv (fun vb ↦ (ua * vb - ub * va) ^ 3 * (ua * ub) ^ 3) vb := by
  have hder1 : HasDerivAt (fun va ↦ (ua * vb - ub * va) ^ 3 * (ua * ub) ^ 3) _ va :=
    ((((hasDerivAt_id' _).const_mul ub).const_sub (ua * vb)).fun_pow 3).mul_const ((ua * ub) ^ 3)
  have hder2 : HasDerivAt (fun vb ↦ (ua * vb - ub * va) ^ 3 * (ua * ub) ^ 3) _ vb :=
    ((((hasDerivAt_id' _).const_mul ua).sub_const (ub * va)).fun_pow 3).mul_const ((ua * ub) ^ 3)
  rw [hder1.deriv, hder2.deriv]
  ring

/-- If Nd particles lie on the sequence with filling 1 − fa ≠ 0 and shift (1 − fa·Sb)/(1 − fa), their 2l + 1 − Nd holes satisfy the relation of the sequence with filling fa and shift Sb. -/
theorem particle_hole_conjugate_sequence (Sb Nd fa : ℝ) (hSb : 0 < Sb) (hNd : 0 < Nd) (hfa : 0 < fa) (hne : 1 - fa ≠ 0) :
    ((Nd - (1 - fa * Sb)) / (1 - fa) + 1 - Nd) / fa - Sb = Nd / (1 - fa) - (1 - fa * Sb) / (1 - fa) := by
  field_simp
  ring

/-- The excess flux 2l − 3N₂ + Sb of a daughter at filling 1/3 is four times the excess of the electron flux tq over 11·Np/4 − (13 + Sb)/4, the sequence with filling 4/11 and shift (13 + Sb)/4. -/
theorem daughter_excess_flux_eq_four_times_electron_excess_flux (Sb Np tq : ℝ) (hSb : 0 < Sb) (hNp : 0 < Np) (htq : 0 < tq) :
    tq - 2 * (Np - 1) + 2 - 3 * (Np - (tq - 2 * (Np - 1)) - 1) + Sb = 4 * (tq - 11 * Np / 4 + (13 + Sb) / 4) := by
  ring

end CompositeFermionsOnASphereShells
